import Mathlib

/-!
# Layer thicknesses in a fully intermetallic bond

A low-melting layer B lies between two layers of a metal A, and the two react to form a single compound AₓB_y of fixed composition. The layers are flat and dense, with equal and constant area. Nothing enters or leaves the stack, and neither metal dissolves in the other or in the compound. Both A layers are consumed at the same rate until the thinner one is gone; then the thicker one alone supplies A.

VA and VB are the molar volumes of the elements per mole of atoms, and VC is the volume of one mole of formula units x:y. Initially, B has thickness hB, the A layers have thicknesses a1 (thinner) and a2 (thicker), and hA is their sum. xi is the number of moles of formula units formed per unit area. rs = x·VA/(y·VB) is the thickness of A consumed per thickness of B converted.
-/

open Real

namespace LayerThicknessesInAFullyIntermetallic

/-- The thickness of B that can be converted in the two-sided period, 2·a1/rs, and that in the one-sided period, (a2 − a1)/rs, add up to (a1 + a2)/rs. -/
theorem two_sided_add_one_sided_conversion (x y VA VB a1 a2 rs : ℝ) (hx : 0 < x) (hy : 0 < y) (hVA : 0 < VA) (hVB : 0 < VB)
    (ha1 : 0 < a1) (ha2 : 0 < a2) (ers : rs = x * VA / (y * VB)) :
    2 * a1 / rs + (a2 - a1) / rs = (a1 + a2) / rs := by
  subst ers
  ring

/-- The derivative of the total thickness of A, B and compound with respect to xi is VC − x·VA − y·VB. -/
theorem deriv_total_thickness_wrt_formula_units (x y VA VB VC hA hB xi : ℝ) (hx : 0 < x) (hy : 0 < y) (hVA : 0 < VA) (hVB : 0 < VB)
    (hVC : 0 < VC) (hhA : 0 < hA) (hhB : 0 < hB) (hxi : 0 < xi) :
    deriv (fun xi ↦ hA - x * VA * xi + hB - y * VB * xi + VC * xi) xi = VC - x * VA - y * VB := by
  have hder : HasDerivAt (fun xi ↦ hA - x * VA * xi + hB - y * VB * xi + VC * xi) _ xi :=
    (((((hasDerivAt_id' _).const_mul (x * VA)).const_sub hA).add_const hB).fun_sub ((hasDerivAt_id' _).const_mul (y * VB))).fun_add ((hasDerivAt_id' _).const_mul VC)
  rw [hder.deriv]
  ring

/-- For an initial A thickness of rs·hB and a final bond of compound with thickness VC·hB/(y·VB), the decrease in total thickness relative to the initial total is 1 − VC/(x·VA + y·VB). -/
theorem relative_thickness_decrease_at_threshold (x y VA VB VC hB rs : ℝ) (hx : 0 < x) (hy : 0 < y) (hVA : 0 < VA) (hVB : 0 < VB)
    (hVC : 0 < VC) (hhB : 0 < hB) (ers : rs = x * VA / (y * VB)) :
    (rs * hB + hB - VC * hB / (y * VB)) / (rs * hB + hB) = 1 - VC / (x * VA + y * VB) := by
  subst ers
  field_simp

end LayerThicknessesInAFullyIntermetallic
